import Mathlib

/-!
# Three-point parabola for a sinusoidal correlation peak

The peak of a correlation signal, sampled once per pixel, is located by a parabola through three neighbouring samples. The pixel pitch is p > 0, and yl, yc and yr are the samples at the positions −p, 0 and p. The parabola is yc + βx + γx², with β = (yr − yl)/(2p) and γ = (yr + yl − 2yc)/(2p²).

For a sinusoidal correlation of period P > 2p whose true peak lies at the offset d from the central sample, with |d| ≤ p/2, the vertex of the parabola lies at p·tan(2πd/P)/(2·tan(πp/P)). This formula is taken as given and evaluated at d = p/2, with P > 0 and a nonzero denominator as premises.
-/

open Real

namespace ThreePointParabolaForASinusoidal

/-- At x = p, the parabola with the coefficients β and γ takes the value of the right sample yr. -/
theorem parabola_passes_through_right_sample (p yl yc yr : ℝ) (hp : 0 < p) :
    yc + (yr - yl) / (2 * p) * p + (yr + yl - 2 * yc) / (2 * p ^ 2) * p ^ 2 = yr := by
  field_simp
  ring

/-- At x = −p, the parabola with the coefficients β and γ takes the value of the left sample yl. -/
theorem parabola_passes_through_left_sample (p yl yc yr : ℝ) (hp : 0 < p) :
    yc + (yr - yl) / (2 * p) * (-p) + (yr + yl - 2 * yc) / (2 * p ^ 2) * (-p) ^ 2 = yl := by
  field_simp
  ring

/-- For a true peak offset of half a pixel, d = p/2, the vertex formula for the sinusoidal correlation also gives p/2. -/
theorem vertex_formula_exact_at_half_pixel_offset (P p : ℝ) (hP : 0 < P) (hp : 0 < p) (hne : 2 * tan (π * p / P) ≠ 0) :
    p * tan (2 * π * (p / 2) / P) / (2 * tan (π * p / P)) = p / 2 := by
  grind

end ThreePointParabolaForASinusoidal
